import Mathlib

/-!
# Fuel diffusion and added temperature around a catalytic bead

A spherical catalytic bead of radius a burns a dilute fuel on its surface, in a steady gas at rest that extends far beyond it. The fuel diffuses by Fick's law with constant diffusivity D, and its concentration far away is ci. Heat leaves the bead only by conduction through the gas, with constant conductivity k. The heat released per mole of fuel burned is q, and r is the distance from the bead's centre. A heater supplies the same power with and without fuel; the added temperature is the difference between these two states at the same point. In the diffusion limit the fuel concentration at the surface is zero. For a finite reaction speed, the surface instead burns fuel at a rate per area of w times the concentration there, where w is a first-order rate constant with the unit of a velocity.
-/

open Real

namespace FuelDiffusionAndAddedTemperatureAround

/-- For the diffusion-limit concentration profile ci (1 − a/r), the molar fuel flow towards the bead through a sphere of radius r is 4πaDci, whatever the value of r. -/
theorem fuel_flow_same_through_every_sphere (r a D ci : ℝ) (hr : 0 < r) (ha : 0 < a) (hD : 0 < D) (hci : 0 < ci) :
    4 * π * r ^ 2 * D * deriv (fun r ↦ ci * (1 - a / r)) r = 4 * π * a * D * ci := by
  have hder : HasDerivAt (fun r ↦ ci * (1 - a / r)) _ r :=
    (((hasDerivAt_const _ a).fun_div (hasDerivAt_id' _) (by positivity)).const_sub 1).const_mul ci
  rw [hder.deriv]
  field_simp
  ring

/-- With the added temperature (qDci/k) a/r and the fuel concentration ci (1 − a/r), the sum of k times the added temperature and qD times the concentration equals qDci at every distance r. -/
theorem added_temperature_and_fuel_combination_uniform (r a D k q ci : ℝ) (hr : 0 < r) (ha : 0 < a) (hD : 0 < D) (hk : 0 < k) (hq : 0 < q)
    (hci : 0 < ci) :
    k * (q * D * ci / k) * a / r + q * D * ci * (1 - a / r) = q * D * ci := by
  field_simp
  ring

/-- The concentration profile ci (1 − (wa/(D + wa)) a/r) satisfies the condition for a first-order surface reaction: at r = a, the diffusive flux into the surface equals w times the concentration there. -/
theorem finite_rate_profile_satisfies_surface_condition (a D ci w : ℝ) (ha : 0 < a) (hD : 0 < D) (hci : 0 < ci) (hw : 0 < w) :
    D * deriv (fun r ↦ ci * (1 - w * a / (D + w * a) * a / r)) a = w * (ci * (1 - w * a / (D + w * a) * a / a)) := by
  have hder : HasDerivAt (fun r ↦ ci * (1 - w * a / (D + w * a) * a / r)) _ a :=
    (((hasDerivAt_const _ (w * a / (D + w * a) * a)).fun_div (hasDerivAt_id' _) (by positivity)).const_sub 1).const_mul ci
  rw [hder.deriv]
  field_simp
  ring

end FuelDiffusionAndAddedTemperatureAround
